import Mathlib

/-!
# Bond-length shifts from an energy increment, and two-point basis-set extrapolation

A diatomic molecule with bond length r has a reference potential U with a minimum at rₑ, where ks = U″(rₑ) > 0 and f3 = U‴(rₑ). The displacement is x = r − rₑ, and ss is the slope of a linear energy increment ss·x.

Adding λV, with V an energy increment, moves the minimum by λ·r1s + λ²·r2s + …; the formulas for these coefficients are taken as given. The first and second r-derivatives at rₑ are v1, v2 for V; p1, p2 for an increment P; and q1, q2 for an increment Q. The mixed second-order bond-length shift from P and Q is rPQs.

For basis-set extrapolation, a quantity is assumed to equal yinf + Cs/X³ at the cardinal numbers X = Xs and X = Ys, with basis-set limit yinf and constant Cs.
-/

open Real

namespace BondLengthShiftsFromAnEnergy

/-- A harmonic potential ks·x²/2 plus a linear increment ss·x is a parabola with the same curvature ks, centred at x = −ss/ks and lowered by ss²/(2·ks). -/
theorem parabola_plus_linear_increment_is_shifted_parabola (x ks ss : ℝ) (hks : 0 < ks) :
    ks * x ^ 2 / 2 + ss * x = ks * (x + ss / ks) ^ 2 / 2 - ss ^ 2 / (2 * ks) := by
  field_simp
  ring

/-- If the first-order bond-length shift r1s = −v1/ks is nonzero, the ratio of the second-order shift r2s = v1·v2/ks² − f3·v1²/(2·ks³) to it is −v2/ks − f3·r1s/(2·ks). -/
theorem ratio_of_second_to_first_order_bond_shift (ks f3 v1 v2 r1s r2s : ℝ) (hks : 0 < ks) (hne : r1s ≠ 0) (er1s : r1s = (-v1) / ks)
    (er2s : r2s = v1 * v2 / ks ^ 2 - f3 * v1 ^ 2 / (2 * ks ^ 3)) :
    r2s / r1s = (-v2) / ks - f3 * r1s / (2 * ks) := by
  subst er2s er1s
  grind

/-- The second-order bond-length shift formula for P + Q, minus the same formula for P alone and for Q alone, equals the mixed term rPQs = (p1·q2 + p2·q1)/ks² − f3·p1·q1/ks³. -/
theorem second_order_bond_shift_nonadditivity_eq_mixed_term (ks f3 p1 p2 q1 q2 rPQs : ℝ) (hks : 0 < ks)
    (erPQs : rPQs = (p1 * q2 + p2 * q1) / ks ^ 2 - f3 * p1 * q1 / ks ^ 3) :
    (p1 + q1) * (p2 + q2) / ks ^ 2 - f3 * (p1 + q1) ^ 2 / (2 * ks ^ 3) - (p1 * p2 / ks ^ 2 - f3 * p1 ^ 2 / (2 * ks ^ 3)) - (q1 * q2 / ks ^ 2 - f3 * q1 ^ 2 / (2 * ks ^ 3)) = rPQs := by
  subst erPQs
  ring

/-- If a quantity has the values y(X) = yinf + Cs/X³ at two distinct positive cardinal numbers Xs and Ys, the extrapolation (Ys³·y(Ys) − Xs³·y(Xs))/(Ys³ − Xs³) equals the limit yinf exactly. -/
theorem two_point_extrapolation_recovers_basis_set_limit (Xs Ys yinf Cs : ℝ) (hXs : 0 < Xs) (hYs : 0 < Ys) (hne : Ys ^ 3 - Xs ^ 3 ≠ 0) :
    (Ys ^ 3 * (yinf + Cs / Ys ^ 3) - Xs ^ 3 * (yinf + Cs / Xs ^ 3)) / (Ys ^ 3 - Xs ^ 3) = yinf := by
  field_simp
  ring

end BondLengthShiftsFromAnEnergy
